import Mathlib

/-!
# Roughness of a silicon trench floor in cell-removal Monte Carlo etching

A simulation etches the floor of a silicon trench, made of independent columns of cells. Each column receives hits as a Poisson process and loses one cell after every q hits. The hits left over since the last loss are taken as uniformly distributed over 0, …, q − 1. The columns start at random offsets independent of the hits. The variance of the column depth then consists of the offset variance, a term A·D/q linear in the mean depth D, and a constant term proportional to A², where A is the cell height.

Two runs of different mean depth give the number of hits per cell as A·d/(z − y). Here d is the mean depth of the deeper run minus that of the shallower one, and y and z are the variances of the column depth (squared rms roughness) in the shallower and the deeper run.
-/

open Real

namespace RoughnessOfASiliconTrenchFloor

/-- The contributions of the mean and the variance of the leftover hits to the constant term of the depth variance, in units of the squared cell height, add up to (q − 1)(q + 7)/(12q²). -/
theorem leftover_hit_terms_sum_to_variance_constant (q : ℝ) (hq : 0 < q) :
    (q - 1) / (2 * q ^ 2) + (q ^ 2 - 1) / (12 * q ^ 2) = (q - 1) * (q + 7) / (12 * q ^ 2) := by
  ring

/-- The derivative of the inferred number of hits per cell, A·d/(z − y), with respect to the depth variance z of the deeper run is −A·d/(z − y)². -/
theorem deriv_hits_per_cell_wrt_deeper_run_variance (A d y z : ℝ) (hA : 0 < A) (hd : 0 < d) (hy : 0 < y) (hz : 0 < z) (hne : z - y ≠ 0)
    (hne1 : (z - y) ^ 2 ≠ 0) :
    deriv (fun z ↦ A * d / (z - y)) z = (-A) * d / (z - y) ^ 2 := by
  have hder : HasDerivAt (fun z ↦ A * d / (z - y)) _ z :=
    (hasDerivAt_const _ (A * d)).fun_div ((hasDerivAt_id' _).sub_const y) hne
  rw [hder.deriv]
  ring

end RoughnessOfASiliconTrenchFloor
